import Mathlib

/-!
# Acoustic waves in the impact of a drop on a rigid wall

A spherical drop of radius R strikes a rigid wall at speed V. The liquid is inviscid, with density rr and sound speed cc. Linear acoustics is assumed, to leading order in V/cc ≪ 1.

In the drop's frame, zz is the distance from first contact along the wall's normal and tt is the time. The plane test pulse has velocity u = exp(−(tt − zz/cc)²), in units making its amplitude and time width 1, and water-hammer pressure p = rr·cc·u.

The contact edge outruns sound up to radius RV/cc and time RV/(2cc²). In these units, xx and bb are radii on the wall. The edge reaches xx at time xx², and sound covers a distance σ in time 2σ. The signal from the ring bb, struck at time bb², thus reaches a larger radius xx at time bb² + 2(xx − bb).
-/

open Real

namespace AcousticWavesInTheImpactOf

/-- The plane Gaussian pulse u with pressure p = rr·cc·u satisfies the linear acoustic momentum equation rr·∂u/∂tt = −∂p/∂zz. -/
theorem gaussian_pulse_satisfies_momentum_equation (cc rr zz tt : ℝ) (hcc : 0 < cc) (hrr : 0 < rr) (hzz : 0 < zz) (htt : 0 < tt) :
    rr * deriv (fun tt ↦ exp (-(tt - zz / cc) ^ 2)) tt = -deriv (fun zz ↦ rr * cc * exp (-(tt - zz / cc) ^ 2)) zz := by
  have hder1 : HasDerivAt (fun tt ↦ exp (-(tt - zz / cc) ^ 2)) _ tt :=
    (((hasDerivAt_id' _).sub_const (zz / cc)).fun_pow 2).fun_neg.exp
  have hder2 : HasDerivAt (fun zz ↦ rr * cc * exp (-(tt - zz / cc) ^ 2)) _ zz :=
    ((((hasDerivAt_id' _).div_const cc).const_sub tt).fun_pow 2).fun_neg.exp.const_mul (rr * cc)
  rw [hder1.deriv, hder2.deriv]
  field_simp

/-- The plane Gaussian pulse u with pressure p = rr·cc·u satisfies the linear acoustic pressure equation ∂p/∂tt = −rr·cc²·∂u/∂zz. -/
theorem gaussian_pulse_satisfies_pressure_equation (cc rr zz tt : ℝ) (hcc : 0 < cc) (hrr : 0 < rr) (hzz : 0 < zz) (htt : 0 < tt) :
    deriv (fun tt ↦ rr * cc * exp (-(tt - zz / cc) ^ 2)) tt = (-rr) * cc ^ 2 * deriv (fun zz ↦ exp (-(tt - zz / cc) ^ 2)) zz := by
  have hder1 : HasDerivAt (fun tt ↦ rr * cc * exp (-(tt - zz / cc) ^ 2)) _ tt :=
    (((hasDerivAt_id' _).sub_const (zz / cc)).fun_pow 2).fun_neg.exp.const_mul (rr * cc)
  have hder2 : HasDerivAt (fun zz ↦ exp (-(tt - zz / cc) ^ 2)) _ zz :=
    ((((hasDerivAt_id' _).div_const cc).const_sub tt).fun_pow 2).fun_neg.exp
  rw [hder1.deriv, hder2.deriv]
  field_simp

/-- At radius xx, the arrival time of the contact edge minus that of the signal from the ring bb equals (xx − bb)(xx + bb − 2). -/
theorem signal_lead_over_contact_edge_factors (bb xx : ℝ) (hbb : 0 < bb) (hxx : 0 < xx) :
    xx ^ 2 - bb ^ 2 - 2 * (xx - bb) = (xx - bb) * (xx + bb - 2) := by
  ring

/-- The time bb² + 2(xx − bb) at which the signal from the ring bb reaches radius xx equals (bb − 1)² + 2·xx − 1. -/
theorem signal_arrival_time_as_completed_square (bb xx : ℝ) (hbb : 0 < bb) (hxx : 0 < xx) :
    bb ^ 2 + 2 * (xx - bb) = (bb - 1) ^ 2 + 2 * xx - 1 := by
  ring

end AcousticWavesInTheImpactOf
